import Mathlib

/-!
# Crest and valley dwell patterns for polishing a cosine ripple with a Gaussian spot

A surface ripple aa·cos(k·x), with position x, wavenumber k and amplitude aa, is to be polished flat by removing a mean depth dd. A Gaussian spot of standard deviation s removes the volume Qs per unit time. Removal is linear and edges are ignored, so the removed depth is the convolution of the spot's removal rate with the dwell density (time per unit area). The spot passes the mean dwell with weight 1 and a cosine modulation with weight Hs = exp(−k²s²/2); the theorems treat Hs simply as a positive number. The dwell density is a combination of the crest pattern (1 + cos(k·x))/2 and the valley pattern (1 − cos(k·x))/2. In this model, complete cancellation calls for the crest weight (dd + aa/Hs)/Qs and the valley weight (dd − aa/Hs)/Qs. The theorems are algebraic identities for such combinations.
-/

open Real

namespace CrestAndValleyDwellPatternsFor

/-- The crest pattern with weight (1 + Hs)/2 plus the valley pattern with weight (1 − Hs)/2 equals (1 + Hs·cos(k·x))/2, the model's expression for the depth removed by the crest pattern, divided by Qs. -/
theorem crest_pattern_removal_in_crest_valley_basis (x k Hs : ℝ) (hk : 0 < k) (hHs : 0 < Hs) :
    (1 + Hs) / 2 * (1 + cos (k * x)) / 2 + (1 - Hs) / 2 * (1 - cos (k * x)) / 2 = (1 + Hs * cos (k * x)) / 2 := by
  ring

/-- The crest pattern with weight (dd + aa/Hs)/Qs plus the valley pattern with weight (dd − aa/Hs)/Qs equals the dwell density (dd + (aa/Hs)·cos(k·x))/Qs. -/
theorem weighted_dwell_patterns_eq_mean_plus_cosine (x k aa dd Qs Hs : ℝ) (hk : 0 < k) (haa : 0 < aa) (hdd : 0 < dd) (hQs : 0 < Qs)
    (hHs : 0 < Hs) :
    (dd + aa / Hs) / Qs * (1 + cos (k * x)) / 2 + (dd - aa / Hs) / Qs * (1 - cos (k * x)) / 2 = (dd + aa / Hs * cos (k * x)) / Qs := by
  ring

end CrestAndValleyDwellPatternsFor
